import Mathlib

/-!
# Normalisation factors of the AQCC and ACPF energy functionals

Configuration interaction with double excitations (CID) uses Ψ = Φ₀ + Ψc, where Φ₀ is the normalised reference determinant with energy E₀ and Ψc contains the doubles. The functionals AQCC and ACPF divide ⟨Ψ|H − E₀|Ψ⟩ by 1 + q⟨Ψc|Ψc⟩, each with its own factor q. The number of correlated electrons is y in the first theorem and n in the last two, taken as a real number. AQCC lets all electron pairs share the correlation energy equally and has the factor (4n − 6)/(n(n − 1)); ACPF has 2/n. In the theorem on the derivative, x is ⟨Ψc|Ψc⟩, and (1 + x)/(1 + q x) is the functional's value at the CID vector divided by the CID correlation energy.
-/

open Real

namespace NormalisationFactorsOfTheAqccAnd

/-- One minus the fraction of electron pairs that share no electron with a given pair equals the AQCC factor (4y − 6)/(y(y − 1)). -/
theorem one_sub_disjoint_pair_fraction_eq_aqcc_factor (y : ℝ) (hy : 0 < y) (hne : y * (y - 1) ≠ 0) :
    1 - (y - 2) * (y - 3) / (y * (y - 1)) = (4 * y - 6) / (y * (y - 1)) := by
  grind

/-- The derivative of the ratio (1 + x)/(1 + q x) with respect to x, taken at x = 0, is 1 − q. -/
theorem deriv_functional_to_cid_energy_ratio_at_zero (q : ℝ) (hq : 0 < q) (hne : 1 + q * 0 ≠ 0) :
    deriv (fun x ↦ (1 + x) / (1 + q * x)) 0 = 1 - q := by
  have hder : HasDerivAt (fun x ↦ (1 + x) / (1 + q * x)) _ 0 :=
    ((hasDerivAt_id' _).const_add 1).fun_div (((hasDerivAt_id' _).const_mul q).const_add 1) (by positivity)
  rw [hder.deriv]
  ring

/-- The AQCC factor divided by the ACPF factor is 2 − 1/(n − 1). -/
theorem aqcc_factor_div_acpf_factor (n : ℝ) (hn : 0 < n) (hne : n * (n - 1) ≠ 0) (hne1 : n - 1 ≠ 0) :
    (4 * n - 6) / (n * (n - 1)) / (2 / n) = 2 - 1 / (n - 1) := by
  field_simp
  ring

/-- The AQCC factor minus the ACPF factor is (2n − 4)/(n(n − 1)). -/
theorem aqcc_factor_sub_acpf_factor (n : ℝ) (hn : 0 < n) (hne : n * (n - 1) ≠ 0) :
    (4 * n - 6) / (n * (n - 1)) - 2 / n = (2 * n - 4) / (n * (n - 1)) := by
  grind

end NormalisationFactorsOfTheAqccAnd
